import Mathlib

/-!
# Charge-exchange presheath: momentum flux, potential profile and transit time

A steady, planar, source-free, quasi-neutral plasma flows toward an absorbing wall. Singly charged cold ions of mass M and constant flux Γ suffer charge-exchange drag with constant mean free path λ; the electrons are Boltzmann-distributed at temperature Te (in volts). U is the ion speed and UB = √(e·Te/M) the Bohm speed, reached at the sheath edge; e is the elementary charge. The scaled speed is w = U/UB, and ph is the potential above the edge divided by Te.

In this model the total momentum flux of ions and electrons is ΓM(U + UB²/U). The distance upstream of the edge, in units of λ, is (exp(2·ph) − 1)/2 − ph. The fluid's transit time to the edge, in units of λ/UB, is 1/(3w³) − 1/w + 2/3. The theorems are algebra and calculus steps on these expressions, which are taken as given.
-/

open Real

namespace ChargeExchangePresheathMomentumFluxPotential

/-- For positive ion speed U and Bohm speed UB, the total momentum flux divided by ΓM, U + UB²/U, equals its value 2·UB at the Bohm speed plus (U − UB)²/U. -/
theorem momentum_flux_eq_bohm_value_add_square_term (U UB : ℝ) (hU : 0 < U) (hUB : 0 < UB) :
    U + UB ^ 2 / U = 2 * UB + (U - UB) ^ 2 / U := by
  field_simp
  ring

/-- At positive scaled potential ph, the derivative of the scaled distance from the sheath edge, (exp(2·ph) − 1)/2 − ph, with respect to ph is exp(2·ph) − 1. -/
theorem deriv_scaled_distance_wrt_scaled_potential (ph : ℝ) (hph : 0 < ph) :
    deriv (fun ph ↦ (exp (2 * ph) - 1) / 2 - ph) ph = exp (2 * ph) - 1 := by
  have hder : HasDerivAt (fun ph ↦ (exp (2 * ph) - 1) / 2 - ph) _ ph :=
    ((((hasDerivAt_id' _).const_mul 2).exp.sub_const 1).div_const 2).fun_sub (hasDerivAt_id' _)
  rw [hder.deriv]
  ring

/-- For a positive scaled starting speed w, the scaled transit time to the sheath edge, 1/(3w³) − 1/w + 2/3, equals (1 − w)²(1 + 2w)/(3w³). -/
theorem scaled_transit_time_factored_form (w : ℝ) (hw : 0 < w) :
    1 / (3 * w ^ 3) - 1 / w + 2 / 3 = (1 - w) ^ 2 * (1 + 2 * w) / (3 * w ^ 3) := by
  field_simp
  ring

end ChargeExchangePresheathMomentumFluxPotential
